import Mathlib

/-!
# Radiative cooling in horizontal ribbon growth

A sheet freezes on top of its melt and is pulled horizontally, so that the solid forms a wedge. Growth is steady, the melt is at the melting temperature, heat flows across the thickness only, and the heat capacity of the solid is neglected. The top surface is opaque and grey and cools only by radiation to black surroundings.

T1 is the melting temperature and T2 the temperature of the surroundings, both absolute. ks is the thermal conductivity of the solid, and a is the emissivity times the Stefan–Boltzmann constant. The variable u is the melting temperature minus the temperature of the top surface. The heat flux leaving the surface is a·((T1 − u)⁴ − T2⁴), and the local thickness of the solid is ks·u divided by this flux. At the leading edge of the wedge u = 0.
-/

open Real

namespace RadiativeCoolingInHorizontalRibbonGrowth

/-- At the leading edge, the u-derivative of the reciprocal heat flux divided by the u-derivative of the thickness equals 4·a·T1³ / (ks·a·(T1⁴ − T2⁴)). This quotient is the rate at which the reciprocal flux changes with thickness there. -/
theorem deriv_inv_flux_div_deriv_thickness_at_leading_edge (ks T1 T2 a : ℝ) (hks : 0 < ks) (hT1 : 0 < T1) (hT2 : 0 < T2) (ha : 0 < a)
    (hne : deriv (fun u ↦ ks * u / (a * ((T1 - u) ^ 4 - T2 ^ 4))) 0 ≠ 0)
    (hne1 : a * ((T1 - 0) ^ 4 - T2 ^ 4) ≠ 0) (hne2 : ks * a * (T1 ^ 4 - T2 ^ 4) ≠ 0) :
    deriv (fun u ↦ 1 / (a * ((T1 - u) ^ 4 - T2 ^ 4))) 0 / deriv (fun u ↦ ks * u / (a * ((T1 - u) ^ 4 - T2 ^ 4))) 0 = 4 * a * T1 ^ 3 / (ks * a * (T1 ^ 4 - T2 ^ 4)) := by
  have hder1 : HasDerivAt (fun u ↦ 1 / (a * ((T1 - u) ^ 4 - T2 ^ 4))) _ 0 :=
    (hasDerivAt_const _ 1).fun_div (((((hasDerivAt_id' _).const_sub T1).fun_pow 4).sub_const (T2 ^ 4)).const_mul a) (by positivity)
  have hder2 : HasDerivAt (fun u ↦ ks * u / (a * ((T1 - u) ^ 4 - T2 ^ 4))) _ 0 :=
    ((hasDerivAt_id' _).const_mul ks).fun_div (((((hasDerivAt_id' _).const_sub T1).fun_pow 4).sub_const (T2 ^ 4)).const_mul a) (by positivity)
  rw [hder1.deriv, hder2.deriv]
  grind

/-- The ratio of the tangent heat-transfer coefficient 4·a·T1³ to the secant coefficient a·(T1⁴ − T2⁴)/(T1 − T2), with a cancelled, equals 4/(1 + θ + θ² + θ³), where θ = T2/T1. -/
theorem tangent_div_secant_radiation_coefficient (T1 T2 : ℝ) (hT1 : 0 < T1) (hT2 : 0 < T2) (hne : T1 ^ 4 - T2 ^ 4 ≠ 0) :
    4 * T1 ^ 3 * (T1 - T2) / (T1 ^ 4 - T2 ^ 4) = 4 / (1 + T2 / T1 + (T2 / T1) ^ 2 + (T2 / T1) ^ 3) := by
  field_simp
  ring

end RadiativeCoolingInHorizontalRibbonGrowth
